import Mathlib

/-!
# Hydrogen coverage of Si(100)-2×1 with pairing on surface dimers

Hydrogen adsorbs dissociatively on Si(100)-2×1 in equilibrium with ideal H₂ gas at pressure p and temperature T. The model surface consists of identical, independent dimers with two equivalent sites, each empty or holding one atom. Two atoms sharing a dimer release the additional pairing energy ε, and g = exp(ε/(k_B·T)). An atom alone on a given site has statistical weight z = √(Kp), with K the adsorption constant. Xi = 1+2z+gz² is one dimer's grand partition function, and cov = (z+gz²)/Xi is the coverage θ, the fraction of occupied sites. The symbol slope denotes the expression for d ln[θ/(1−θ)]/d ln p. The scaled variables are s = 1/√g and y = √g·z = √(p/p½), where p½ is the half-coverage pressure; covy is the coverage in these variables. Finally, x is any positive value of y, and u is its value at coverage 9/10.
-/

open Real

namespace HydrogenCoverageOfSiWithPairing

/-- Half of z·∂(ln Xi)/∂z, the mean number of atoms per site, equals the coverage (z + gz²)/Xi. -/
theorem coverage_from_partition_function (z g Xi cov : ℝ) (hz : 0 < z) (hg : 0 < g) (eXi : Xi = 1 + 2 * z + g * z ^ 2)
    (ecov : cov = (z + g * z ^ 2) / Xi) :
    z * deriv (fun z ↦ log (1 + 2 * z + g * z ^ 2)) z / 2 = cov := by
  subst ecov eXi
  have hder : HasDerivAt (fun z ↦ log (1 + 2 * z + g * z ^ 2)) _ z :=
    ((((hasDerivAt_id' _).const_mul 2).const_add 1).fun_add (((hasDerivAt_id' _).fun_pow 2).const_mul g)).log (by positivity)
  rw [hder.deriv]
  ring

/-- Without pairing (g = 1), the coverage reduces to the dissociative Langmuir form z/(1 + z). -/
theorem no_pairing_gives_dissociative_langmuir_isotherm (z : ℝ) (hz : 0 < z) :
    (z + 1 * z ^ 2) / (1 + 2 * z + 1 * z ^ 2) = z / (1 + z) := by
  field_simp
  ring

/-- At z = 1/√g the coverage is 1/2. -/
theorem half_coverage_at_z_eq_inv_sqrt_g (g : ℝ) (hg : 0 < g) :
    (1 / √g + g * (1 / √g) ^ 2) / (1 + 2 * (1 / √g) + g * (1 / √g) ^ 2) = 1 / 2 := by
  grind

/-- The share of adsorbed atoms that are paired, written as the double-occupancy probability g·∂(ln Xi)/∂g divided by the coverage, equals gz/(1 + gz). -/
theorem share_of_paired_atoms (z g Xi cov : ℝ) (hz : 0 < z) (hg : 0 < g) (eXi : Xi = 1 + 2 * z + g * z ^ 2)
    (ecov : cov = (z + g * z ^ 2) / Xi) :
    g * deriv (fun g ↦ log (1 + 2 * z + g * z ^ 2)) g / cov = g * z / (1 + g * z) := by
  subst ecov eXi
  have hder : HasDerivAt (fun g ↦ log (1 + 2 * z + g * z ^ 2)) _ g :=
    (((hasDerivAt_id' _).mul_const (z ^ 2)).const_add (1 + 2 * z)).log (by positivity)
  rw [hder.deriv]
  field_simp

/-- At half coverage, z = 1/√g, the fraction 2z/Xi of singly occupied dimers equals 1/(1 + √g). -/
theorem singly_occupied_fraction_at_half_coverage (g : ℝ) (hg : 0 < g) :
    2 * (1 / √g) / (1 + 2 * (1 / √g) + g * (1 / √g) ^ 2) = 1 / (1 + √g) := by
  grind

/-- The two expressions for the logarithmic slope of the isotherm, [1 + gz/(1 + gz) − z/(1 + z)]/2 and 1/2 + (g − 1)z/[2(1 + z)(1 + gz)], are equal. -/
theorem two_forms_of_isotherm_slope_agree (z g slope : ℝ) (hz : 0 < z) (hg : 0 < g)
    (eslope : slope = 1 / 2 + (g - 1) * z / (2 * (1 + z) * (1 + g * z))) :
    (1 + g * z / (1 + g * z) - z / (1 + z)) / 2 = slope := by
  subst eslope
  field_simp
  ring

/-- At half coverage, z = 1/√g, the expression for the logarithmic slope takes the value √g/(1 + √g). -/
theorem isotherm_slope_at_half_coverage (g : ℝ) (hg : 0 < g) :
    1 / 2 + (g - 1) * (1 / √g) / (2 * (1 + 1 / √g) * (1 + g * (1 / √g))) = √g / (1 + √g) := by
  grind

/-- At the crossover z = 1/g, where paired and unpaired atoms are equally numerous, the coverage is 2/(g + 3). -/
theorem coverage_at_pairing_crossover (g : ℝ) (hg : 0 < g) :
    (1 / g + g * (1 / g) ^ 2) / (1 + 2 * (1 / g) + g * (1 / g) ^ 2) = 2 / (g + 3) := by
  field_simp
  ring

/-- Substituting z = sy and g = 1/s² turns the coverage into (sy + y²)/(1 + 2sy + y²). -/
theorem isotherm_in_scaled_variables (y s covy : ℝ) (hy : 0 < y) (hs : 0 < s)
    (ecovy : covy = (s * y + y ^ 2) / (1 + 2 * s * y + y ^ 2)) :
    (s * y + 1 / s ^ 2 * (s * y) ^ 2) / (1 + 2 * (s * y) + 1 / s ^ 2 * (s * y) ^ 2) = covy := by
  subst ecovy
  field_simp

/-- The coverage minus the strong-pairing form y²/(1 + y²) equals sy(1 − y²)/[(1 + y²)(1 + 2sy + y²)]. -/
theorem deviation_from_strong_pairing_isotherm (y s covy : ℝ) (hy : 0 < y) (hs : 0 < s)
    (ecovy : covy = (s * y + y ^ 2) / (1 + 2 * s * y + y ^ 2)) :
    covy - y ^ 2 / (1 + y ^ 2) = s * y * (1 - y ^ 2) / ((1 + y ^ 2) * (1 + 2 * s * y + y ^ 2)) := by
  subst ecovy
  field_simp
  ring

/-- At fixed s, the coverage at y = 1/x is one minus the coverage at y = x. -/
theorem reciprocal_y_gives_complementary_coverage (s x : ℝ) (hs : 0 < s) (hx : 0 < x) :
    (s * (1 / x) + (1 / x) ^ 2) / (1 + 2 * s * (1 / x) + (1 / x) ^ 2) = 1 - (s * x + x ^ 2) / (1 + 2 * s * x + x ^ 2) := by
  field_simp
  ring

/-- For u > 0, the choice s = (u² − 9)/(8u) makes the scaled isotherm equal 9/10 at y = u, provided its denominator is nonzero. -/
theorem pairing_parameter_giving_coverage_nine_tenths (u : ℝ) (hu : 0 < u) (hne : 1 + 2 * ((u ^ 2 - 9) / (8 * u)) * u + u ^ 2 ≠ 0) :
    ((u ^ 2 - 9) / (8 * u) * u + u ^ 2) / (1 + 2 * ((u ^ 2 - 9) / (8 * u)) * u + u ^ 2) = 9 / 10 := by
  grind

end HydrogenCoverageOfSiWithPairing
